import Mathlib

/-!
# Synthetic thickness period of a transparent film from two phase measurements

A transparent film of thickness d is measured at two wavelengths or angles. Each measurement returns the round-trip phase 2πd/Dⱼ modulo 2π, with error 2πεⱼ. The thickness periods satisfy D₁ < D₂. Pa is D₁ and gp is D₂ − D₁, so Pa + gp is D₂. The errors in fringes, ε₁ and ε₂, are ea and eb, taken positive here. The thickness errors are eⱼ = Dⱼεⱼ. The phase difference has the synthetic period D₁₂ and yields a coarse thickness with error e₁₂ = D₁₂(ε₁ − ε₂), provided 0 ≤ d + e₁₂ < D₁₂. This coarse thickness selects the fringe orders.

sa is the Fresnel reflection coefficient of the upper face seen from vacuum, and sb that of the lower face seen from the film. sx stands for the round-trip factor, physically a complex phase factor; the theorem takes all three as positive reals.
-/

open Real

namespace SyntheticThicknessPeriodOfATransparent

/-- For positive real sa, sb and sx, the direct reflection sa plus the summed internal reflections (1 − sa²)·sb·sx/(1 + sa·sb·sx) equals (sa + sb·sx)/(1 + sa·sb·sx). -/
theorem multiple_reflection_sum_as_single_fraction (sa sb sx : ℝ) (hsa : 0 < sa) (hsb : 0 < sb) (hsx : 0 < sx) :
    sa + (1 - sa ^ 2) * sb * sx / (1 + sa * sb * sx) = (sa + sb * sx) / (1 + sa * sb * sx) := by
  field_simp
  ring

/-- The synthetic period D₁₂, the reciprocal of 1/D₁ − 1/D₂, equals D₁D₂/(D₂ − D₁). -/
theorem synthetic_period_eq_product_over_difference (Pa gp : ℝ) (hPa : 0 < Pa) (hgp : 0 < gp) (hne : 1 / Pa - 1 / (Pa + gp) ≠ 0) :
    1 / (1 / Pa - 1 / (Pa + gp)) = Pa * (Pa + gp) / gp := by
  grind

/-- For positive errors ε₁ and ε₂, the offset (e₁₂ − e₁)/D₁ of the first fringe-order estimate before rounding equals (e₁ − e₂)/(D₂ − D₁). -/
theorem first_order_offset_from_thickness_errors (Pa gp ea eb : ℝ) (hPa : 0 < Pa) (hgp : 0 < gp) (hea : 0 < ea) (heb : 0 < eb) :
    (Pa * (Pa + gp) / gp * (ea - eb) - Pa * ea) / Pa = (Pa * ea - (Pa + gp) * eb) / gp := by
  field_simp
  ring

/-- For positive errors ε₁ and ε₂, the offset (e₁₂ − e₂)/D₂ of the second fringe-order estimate before rounding equals the same quantity, (e₁ − e₂)/(D₂ − D₁). -/
theorem second_order_offset_from_thickness_errors (Pa gp ea eb : ℝ) (hPa : 0 < Pa) (hgp : 0 < gp) (hea : 0 < ea) (heb : 0 < eb) :
    (Pa * (Pa + gp) / gp * (ea - eb) - (Pa + gp) * eb) / (Pa + gp) = (Pa * ea - (Pa + gp) * eb) / gp := by
  field_simp
  ring

/-- At the fringe-error tolerance η = (D₂ − D₁)/(2(D₁ + D₂)), the coarse-thickness error bound 2ηD₁₂ equals D₁D₂/(D₁ + D₂). -/
theorem coarse_error_bound_at_fringe_tolerance (Pa gp : ℝ) (hPa : 0 < Pa) (hgp : 0 < gp) :
    2 * (gp / (2 * (2 * Pa + gp))) * Pa * (Pa + gp) / gp = Pa * (Pa + gp) / (2 * Pa + gp) := by
  field_simp

end SyntheticThicknessPeriodOfATransparent
